import Mathlib

/-!
# Hole exchange between an oxide trap and a valence band

A trap in an oxide exchanges holes with the valence band of a semiconductor by elastic tunnelling. It has a single state and holds at most one hole. The mean hole occupancy is p for the trap and g for the band states at the same energy, and the two occupancies are uncorrelated. A transition has the rate 1/tau when its initial state is filled and its final state is empty.

For the ac response, the band occupancy is modulated with a small amplitude at a fixed angular frequency, with time dependence exp(iωt). The symbol y is the product of this angular frequency ω and tau. The ratio of the trap occupancy amplitude to the band occupancy amplitude is 1/(1 + iy). Its lagging part, y/(1 + y²), is minus the imaginary part of this ratio.
-/

open Real

namespace HoleExchangeBetweenAnOxideTrap

/-- The rate at which holes enter the trap minus the rate at which they leave it equals the band occupancy minus the trap occupancy, divided by tau. -/
theorem net_hole_capture_rate_eq_occupancy_difference_div_tau (tau g p : ℝ) (htau : 0 < tau) (hg : 0 < g) (hp : 0 < p) :
    (g * (1 - p) - p * (1 - g)) / tau = (g - p) / tau := by
  ring

/-- For positive y, the derivative of the lagging part y/(1 + y²) with respect to y is (1 − y²)/(1 + y²)². -/
theorem deriv_lagging_response (y : ℝ) (hy : 0 < y) :
    deriv (fun y ↦ y / (1 + y ^ 2)) y = (1 - y ^ 2) / (1 + y ^ 2) ^ 2 := by
  have hder : HasDerivAt (fun y ↦ y / (1 + y ^ 2)) _ y :=
    (hasDerivAt_id' _).fun_div (((hasDerivAt_id' _).fun_pow 2).const_add 1) (by positivity)
  rw [hder.deriv]
  ring

end HoleExchangeBetweenAnOxideTrap
